import Mathlib

/-!
# Surface strain and curvature of a wafer with a thin stressed film

A thin film of thickness T covers one face of an isotropic elastic wafer of thickness H and carries an equal biaxial tensile stress s. B is the biaxial modulus of the wafer, its Young's modulus divided by one minus its Poisson ratio. Strains are measured from the bare, unstressed, flat wafer, with extension positive.

et is the mid-plane strain of the wafer. It is the same whether the wafer is free or held flat on a frictionless chuck, and in the flat wafer it is the strain at every depth. kt is the curvature of the free wafer, positive when the film side is concave. The film-side surface of the free wafer has the strain et − kt·H/2.

The values et = −s·T/(B·H) and kt = 6·s·T/(B·H²) are premises here.
-/

open Real

namespace SurfaceStrainAndCurvatureOfA

/-- The strain of the film-side surface of the free, bowed wafer is four times the strain of the wafer held flat. -/
theorem free_surface_strain_eq_four_mul_flat_strain (B H T s et kt : ℝ) (hB : 0 < B) (hH : 0 < H) (hT : 0 < T) (hs : 0 < s)
    (eet : et = (-s) * T / (B * H)) (ekt : kt = 6 * s * T / (B * H ^ 2)) :
    et - kt * H / 2 = 4 * et := by
  subst ekt eet
  field_simp
  ring

/-- The curvature of the free wafer, written out as 6·s·T/(B·H²), times minus one sixth of the wafer thickness equals the strain of the wafer held flat. -/
theorem curvature_mul_neg_sixth_thickness_eq_flat_strain (B H T s et : ℝ) (hB : 0 < B) (hH : 0 < H) (hT : 0 < T) (hs : 0 < s)
    (eet : et = (-s) * T / (B * H)) :
    6 * s * T / (B * H ^ 2) * ((-H) / 6) = et := by
  subst eet
  field_simp

end SurfaceStrainAndCurvatureOfA
